import Mathlib

/-!
# Equilibrium of Caro's acid formation from sulfuric acid and hydrogen peroxide

In a closed liquid bath at fixed temperature and pressure, sulfuric acid and hydrogen peroxide form Caro's acid and water: H₂SO₄ + H₂O₂ ⇌ H₂SO₅ + H₂O. This is the only reaction considered, and the four species form an ideal mixture. Concentrations are amounts divided by a fixed reference volume. Initially they are a for H₂SO₄, b for H₂O₂ and w for H₂O, with no H₂SO₅ present. The concentration of H₂SO₅ formed is s, and K is the ideal equilibrium constant in mole fractions. The equilibrium condition is K(a − s)(b − s) = s(w + s). Collecting powers of s turns it into (K − 1)s² − Ss·s + Kab = 0, where Ss = K(a + b) + w, and Ds = Ss² − 4K(K − 1)ab is the discriminant.
-/

open Real

namespace EquilibriumOfCaroSAcidFormation

/-- The left side minus the right side of the equilibrium condition, K(a − s)(b − s) − s(w + s), equals the polynomial (K − 1)s² − (K(a + b) + w)s + Kab in the concentration s of Caro's acid. -/
theorem equilibrium_difference_eq_polynomial (a b w K s : ℝ) (ha : 0 < a) (hb : 0 < b) (hw : 0 < w) (hK : 0 < K) (hs : 0 < s) :
    K * (a - s) * (b - s) - s * (w + s) = (K - 1) * s ^ 2 - (K * (a + b) + w) * s + K * a * b := by
  ring

/-- The discriminant Ds equals the sum K²(a − b)² + 2K(a + b)w + w² + 4Kab. -/
theorem discriminant_eq_expanded_sum (a b w K Ss Ds : ℝ) (ha : 0 < a) (hb : 0 < b) (hw : 0 < w) (hK : 0 < K)
    (eSs : Ss = K * (a + b) + w) (eDs : Ds = Ss ^ 2 - 4 * K * (K - 1) * a * b) :
    Ds = K ^ 2 * (a - b) ^ 2 + 2 * K * (a + b) * w + w ^ 2 + 4 * K * a * b := by
  subst eDs eSs
  ring

/-- The derivative of the equilibrium polynomial with respect to the concentration s of Caro's acid is −K[(a − s) + (b − s)] − w − 2s. -/
theorem deriv_equilibrium_polynomial (a b w K s : ℝ) (ha : 0 < a) (hb : 0 < b) (hw : 0 < w) (hK : 0 < K) (hs : 0 < s) :
    deriv (fun s ↦ (K - 1) * s ^ 2 - (K * (a + b) + w) * s + K * a * b) s = (-K) * (a - s + (b - s)) - w - 2 * s := by
  have hder : HasDerivAt (fun s ↦ (K - 1) * s ^ 2 - (K * (a + b) + w) * s + K * a * b) _ s :=
    ((((hasDerivAt_id' _).fun_pow 2).const_mul (K - 1)).fun_sub ((hasDerivAt_id' _).const_mul (K * (a + b) + w))).add_const (K * a * b)
  rw [hder.deriv]
  ring

end EquilibriumOfCaroSAcidFormation
